import Mathlib

/-!
# Two steps toward the slope and curvature of the Arrhenius plot for a vacancy with two charge states

Dilute, non-interacting vacancies in germanium are modelled in equilibrium, either neutral or doubly negative. With b = 1/kT, a state with n extra electrons has ln C = S/k − bHᵛ + n·b·E_F. The entropy S and the enthalpy Hᵛ are constant, E_F is the Fermi level above the valence-band edge, and the formation enthalpy is Hᵛ − nE_F. At fixed E_F, the second derivative of ln(total concentration) with respect to b is the population-weighted variance of the formation enthalpy.

In the first theorem, q is the doubly negative fraction of the vacancies, and e1 is the neutral formation enthalpy minus the doubly negative one. In the second, x is b, g1 is Boltzmann's constant k, and 1/(g1·x) is the temperature T. The Fermi level is taken as the cubic f0 + f1·th + f2·th² + f3·th³ in the temperature variable th.
-/

open Real

namespace TwoStepsTowardTheSlopeAnd

/-- The squared deviations from the mean formation enthalpy, (q·e1)² for the neutral state and ((1 − q)·e1)² for the doubly negative state, weighted by the populations 1 − q and q, sum to the variance q(1 − q)·e1². -/
theorem two_state_enthalpy_variance (e1 q : ℝ) (he1 : 0 < e1) (hq : 0 < q) :
    (1 - q) * (q * e1) ^ 2 + q * ((1 - q) * e1) ^ 2 = q * (1 - q) * e1 ^ 2 := by
  ring

/-- For a Fermi level E_F that is a cubic in temperature with positive coefficients, the derivative of b·E_F with respect to b = 1/kT equals E_F − T·dE_F/dT at any positive temperature. -/
theorem deriv_inverse_temperature_mul_cubic_fermi_level (x g1 f0 f1 f2 f3 : ℝ) (hx : 0 < x) (hg1 : 0 < g1) (hf0 : 0 < f0) (hf1 : 0 < f1)
    (hf2 : 0 < f2) (hf3 : 0 < f3) :
    deriv (fun x ↦ x * (f0 + f1 / (g1 * x) + f2 / (g1 * x) ^ 2 + f3 / (g1 * x) ^ 3)) x = f0 + f1 * (1 / (g1 * x)) + f2 * (1 / (g1 * x)) ^ 2 + f3 * (1 / (g1 * x)) ^ 3 - 1 / (g1 * x) * deriv (fun th ↦ f0 + f1 * th + f2 * th ^ 2 + f3 * th ^ 3) (1 / (g1 * x)) := by
  have hder1 : HasDerivAt (fun x ↦ x * (f0 + f1 / (g1 * x) + f2 / (g1 * x) ^ 2 + f3 / (g1 * x) ^ 3)) _ x :=
    (hasDerivAt_id' _).fun_mul (((((hasDerivAt_const _ f1).fun_div ((hasDerivAt_id' _).const_mul g1) (by positivity)).const_add f0).fun_add ((hasDerivAt_const _ f2).fun_div (((hasDerivAt_id' _).const_mul g1).fun_pow 2) (by positivity))).fun_add ((hasDerivAt_const _ f3).fun_div (((hasDerivAt_id' _).const_mul g1).fun_pow 3) (by positivity)))
  have hder2 : HasDerivAt (fun th ↦ f0 + f1 * th + f2 * th ^ 2 + f3 * th ^ 3) _ (1 / (g1 * x)) :=
    ((((hasDerivAt_id' _).const_mul f1).const_add f0).fun_add (((hasDerivAt_id' _).fun_pow 2).const_mul f2)).fun_add (((hasDerivAt_id' _).fun_pow 3).const_mul f3)
  rw [hder1.deriv, hder2.deriv]
  grind

end TwoStepsTowardTheSlopeAnd
